import Mathlib

/-!
# Front shift from upwind reinitialisation in a level-set model of copper polishing

A level-set function φ vanishes at a polished copper surface, the front; xs is depth and ts time. The removal rate is V = (Ls−xs)/Ts, where Ls is the depth at which the pad loses contact and Ts is Ls divided by the initial rate. Each time step Δt, with es = Δt/Ts, transports φ = xs−ss (ss being the front's depth) by forward Euler, then reinitialises φ towards unit slope by Godunov upwind iteration. The grid spacing is hs; ls is the pseudo-time step divided by hs. Before reinitialisation, φ is linear with slope gs and vanishes at the fraction qs of the cell centred at depth cs. The first iteration adds ls·hs·(gs−1) to this cell's shallower nodal value, −gs·hs·qs, and subtracts it from the deeper one, gs·hs·(1−qs). The converged zero's fraction, 1/2+gs·(qs−1/2), is taken as given.
-/

open Real

namespace FrontShiftFromUpwindReinitialisationIn

/-- After the first reinitialisation iteration, the values of φ at the two nodes of the front's cell still add up to their initial sum, gs·hs·(1 − 2·qs). -/
theorem first_iteration_conserves_nodal_sum (gs hs qs ls : ℝ) (hgs : 0 < gs) (hhs : 0 < hs) (hqs : 0 < qs) (hls : 0 < ls) :
    (-gs) * hs * qs + ls * hs * (gs - 1) + (gs * hs * (1 - qs) - ls * hs * (gs - 1)) = gs * hs * (1 - 2 * qs) := by
  ring

/-- After the first reinitialisation iteration, the slope of φ across the front's cell is (1 − 2·ls)·gs + 2·ls. -/
theorem front_cell_slope_after_first_iteration (gs hs qs ls : ℝ) (hgs : 0 < gs) (hhs : 0 < hs) (hqs : 0 < qs) (hls : 0 < ls) :
    (gs * hs * (1 - qs) - ls * hs * (gs - 1) - ((-gs) * hs * qs + ls * hs * (gs - 1))) / hs = (1 - 2 * ls) * gs + 2 * ls := by
  field_simp
  ring

/-- After the first iteration, the linearly interpolated zero of φ lies at the cell fraction 1/2 + (gs/G)·(qs − 1/2), where the new slope G = 1 + (gs − 1)·(1 − 2·ls) is assumed nonzero. -/
theorem front_fraction_after_first_iteration (gs qs ls : ℝ) (hgs : 0 < gs) (hqs : 0 < qs) (hls : 0 < ls)
    (hne : (1 - 2 * ls) * gs + 2 * ls ≠ 0) (hne1 : 1 + (gs - 1) * (1 - 2 * ls) ≠ 0) :
    (gs * qs - ls * (gs - 1)) / ((1 - 2 * ls) * gs + 2 * ls) = 1 / 2 + gs / (1 + (gs - 1) * (1 - 2 * ls)) * (qs - 1 / 2) := by
  grind

/-- Moving the front from the cell fraction qs to the converged fraction 1/2 + gs·(qs − 1/2) displaces it by (gs − 1)·(qs − 1/2)·hs. -/
theorem front_displacement_from_converged_fraction (gs hs qs : ℝ) (hgs : 0 < gs) (hhs : 0 < hs) (hqs : 0 < qs) :
    (1 / 2 + gs * (qs - 1 / 2) - qs) * hs = (gs - 1) * (qs - 1 / 2) * hs := by
  ring

/-- One forward Euler transport step turns the profile xs − ss into a line of slope 1 + es with its zero at the depth (ss + es·Ls)/(1 + es). -/
theorem transport_step_steepens_linear_profile (Ls es xs ss : ℝ) (hLs : 0 < Ls) (hes : 0 < es) (hxs : 0 < xs) (hss : 0 < ss) :
    xs - ss - es * (Ls - xs) * deriv (fun xs ↦ xs - ss) xs = (1 + es) * (xs - (ss + es * Ls) / (1 + es)) := by
  have hder : HasDerivAt (fun xs ↦ xs - ss) _ xs :=
    (hasDerivAt_id' _).sub_const ss
  rw [hder.deriv]
  field_simp
  ring

/-- Scaling the transported front's offset from the cell centre cs by the slope 1 + es, as converged reinitialisation does, puts the front at ss + es·(Ls − cs). The advance is thus the time step times the removal rate at the cell centre. -/
theorem reinitialised_front_advances_at_cell_centre_rate (Ls es ss cs : ℝ) (hLs : 0 < Ls) (hes : 0 < es) (hss : 0 < ss) (hcs : 0 < cs) :
    cs + (1 + es) * ((ss + es * Ls) / (1 + es) - cs) = ss + es * (Ls - cs) := by
  field_simp
  ring

/-- At positive times, the time derivative of the continuous recess s = Ls·(1 − exp(−ts/Ts)) equals the removal rate at that depth, (Ls − s)/Ts. -/
theorem exponential_recess_satisfies_removal_law (Ls Ts ts : ℝ) (hLs : 0 < Ls) (hTs : 0 < Ts) (hts : 0 < ts) :
    deriv (fun ts ↦ Ls * (1 - exp ((-ts) / Ts))) ts = (Ls - Ls * (1 - exp ((-ts) / Ts))) / Ts := by
  have hder : HasDerivAt (fun ts ↦ Ls * (1 - exp ((-ts) / Ts))) _ ts :=
    (((hasDerivAt_id' _).fun_neg.div_const Ts).exp.const_sub 1).const_mul Ls
  rw [hder.deriv]
  ring

end FrontShiftFromUpwindReinitialisationIn
